import Mathlib

/-!
# Drag derivatives of the dissipation in a one-mode Stokes–Brinkman cell

A square cell of side L holds steady incompressible Stokes–Brinkman flow with viscosity μ and drag coefficients a₁ in the lower half and a₂ in the upper half. The velocity is modelled as U(v₀ + c v₁), where v₀ = (6Y(1−Y), 0), with Y the height divided by L, and v₁ = (sin²πX sin 2πY, −sin 2πX sin²πY), with X the horizontal position divided by L. The dimensionless drags al1 = a₁L²/μ and al2 = a₂L²/μ are positive. The dissipation per unit depth, divided by μU², is 12 + 3(al1 + al2)/5 + 2mc(al1 − al2) + Gc². Here m is the integral of v₀·v₁ over the lower half in the scaled coordinates, and G is the coefficient of c². Cst is the amplitude c that solves the momentum balance tested with v₁, Gc + m(al1 − al2) = 0. The solved dissipation is the expression at c = Cst.
-/

open Real

namespace DragDerivativesOfTheDissipationIn

/-- The derivative of the solved dimensionless dissipation with respect to the lower-half drag al1, at fixed al2, is 3/5 + 2 m Cst + 3 Cst²/16. The dependence of the flow amplitude on al1 is included in the differentiation. -/
theorem deriv_solved_dissipation_wrt_lower_drag (al1 al2 G m Cst : ℝ) (hal1 : 0 < al1) (hal2 : 0 < al2)
    (eG : G = 2 * π ^ 2 + 3 * (al1 + al2) / 16) (em : m = 3 / (8 * π) + 3 / (2 * π ^ 3))
    (eCst : Cst = (-m) * (al1 - al2) / G) :
    deriv (fun al1 ↦ 12 + 3 * (al1 + al2) / 5 - (3 / (8 * π) + 3 / (2 * π ^ 3)) ^ 2 * (al1 - al2) ^ 2 / (2 * π ^ 2 + 3 * (al1 + al2) / 16)) al1 = 3 / 5 + 2 * m * Cst + 3 * Cst ^ 2 / 16 := by
  subst eCst em eG
  have hder : HasDerivAt (fun al1 ↦ 12 + 3 * (al1 + al2) / 5 - (3 / (8 * π) + 3 / (2 * π ^ 3)) ^ 2 * (al1 - al2) ^ 2 / (2 * π ^ 2 + 3 * (al1 + al2) / 16)) _ al1 :=
    (((((hasDerivAt_id' _).add_const al2).const_mul 3).div_const 5).const_add 12).fun_sub (((((hasDerivAt_id' _).sub_const al2).fun_pow 2).const_mul ((3 / (8 * π) + 3 / (2 * π ^ 3)) ^ 2)).fun_div (((((hasDerivAt_id' _).add_const al2).const_mul 3).div_const 16).const_add (2 * π ^ 2)) (by positivity))
  rw [hder.deriv]
  field_simp
  ring

/-- The derivative of the solved dimensionless dissipation with respect to the upper-half drag al2, at fixed al1, is 3/5 − 2 m Cst + 3 Cst²/16. The dependence of the flow amplitude on al2 is included in the differentiation. -/
theorem deriv_solved_dissipation_wrt_upper_drag (al1 al2 G m Cst : ℝ) (hal1 : 0 < al1) (hal2 : 0 < al2)
    (eG : G = 2 * π ^ 2 + 3 * (al1 + al2) / 16) (em : m = 3 / (8 * π) + 3 / (2 * π ^ 3))
    (eCst : Cst = (-m) * (al1 - al2) / G) :
    deriv (fun al2 ↦ 12 + 3 * (al1 + al2) / 5 - (3 / (8 * π) + 3 / (2 * π ^ 3)) ^ 2 * (al1 - al2) ^ 2 / (2 * π ^ 2 + 3 * (al1 + al2) / 16)) al2 = 3 / 5 - 2 * m * Cst + 3 * Cst ^ 2 / 16 := by
  subst eCst em eG
  have hder : HasDerivAt (fun al2 ↦ 12 + 3 * (al1 + al2) / 5 - (3 / (8 * π) + 3 / (2 * π ^ 3)) ^ 2 * (al1 - al2) ^ 2 / (2 * π ^ 2 + 3 * (al1 + al2) / 16)) _ al2 :=
    (((((hasDerivAt_id' _).const_add al1).const_mul 3).div_const 5).const_add 12).fun_sub (((((hasDerivAt_id' _).const_sub al1).fun_pow 2).const_mul ((3 / (8 * π) + 3 / (2 * π ^ 3)) ^ 2)).fun_div (((((hasDerivAt_id' _).const_add al1).const_mul 3).div_const 16).const_add (2 * π ^ 2)) (by positivity))
  rw [hder.deriv]
  field_simp
  ring

end DragDerivativesOfTheDissipationIn
